import Mathlib

/-!
# Directed percolation in Reggeon field theory: rapidity reversal and the one-loop dynamic exponent

Particles diffuse with constant Dd, branch at rate sg, die at rate mu and coagulate with coefficient lm. In the path integral, f is the density field ψ and fb the shifted response field ψ̄. Reactions contribute sg·(1+fb−(1+fb)²)·f + mu·fb·f + lm·((1+fb)²−(1+fb))·f² to the action density.

The cubic coupling is u = √(sg·lm), and tau is the distance from the transition. The two lines of the one-loop self-energy carry wave vectors q/2+k and q/2−k, with q external; w stands for −iω, with ω the external frequency. Fields, tau, k, q and w are treated as positive real numbers.

In dimension d, ep = 4−d is the expansion parameter and gg the dimensionless renormalised coupling. Taken as given at one loop are the diffusion constant's renormalisation factor Z_D = 1−gg/(4·ep), the fixed point g* = ep/3 and the dynamic exponent zz = 2+ep·Z_D′(0)·g*.
-/

open Real

namespace DirectedPercolationInReggeonFieldTheory

/-- The sum of the branching, death and coagulation terms of the action density is unchanged when f is replaced by −(sg/lm)·fb and, simultaneously, fb by −(lm/sg)·f. This is the exchange of fields in rapidity reversal. -/
theorem reaction_terms_invariant_under_rapidity_reversal (f fb sg mu lm : ℝ) (hf : 0 < f) (hfb : 0 < fb) (hsg : 0 < sg) (hmu : 0 < mu)
    (hlm : 0 < lm) :
    sg * (1 + (-lm) * f / sg - (1 + (-lm) * f / sg) ^ 2) * ((-sg) * fb / lm) + mu * ((-lm) * f / sg) * ((-sg) * fb / lm) + lm * ((1 + (-lm) * f / sg) ^ 2 - (1 + (-lm) * f / sg)) * ((-sg) * fb / lm) ^ 2 = sg * (1 + fb - (1 + fb) ^ 2) * f + mu * fb * f + lm * ((1 + fb) ^ 2 - (1 + fb)) * f ^ 2 := by
  field_simp
  ring

/-- The one-loop self-energy integrand 2u²/(w + Dd·(2·tau + (q/2+k)² + (q/2−k)²)) equals (u²/Dd)/(k² + m), with m = tau + q²/4 + w/(2·Dd). -/
theorem self_energy_integrand_eq_shifted_mass_form (u Dd tau k q w : ℝ) (hu : 0 < u) (hDd : 0 < Dd) (htau : 0 < tau) (hk : 0 < k)
    (hq : 0 < q) (hw : 0 < w)
    (hne : w + Dd * (2 * tau + (q / 2 + k) ^ 2 + (q / 2 - k) ^ 2) ≠ 0) :
    2 * u ^ 2 / (w + Dd * (2 * tau + (q / 2 + k) ^ 2 + (q / 2 - k) ^ 2)) = u ^ 2 / Dd / (k ^ 2 + tau + q ^ 2 / 4 + w / (2 * Dd)) := by
  field_simp
  ring

/-- For ep > 0, the one-loop expression 2 + ep·Z_D′(0)·g* for the dynamic exponent, with Z_D = 1 − gg/(4·ep) and g* = ep/3, equals 2 − ep/12. -/
theorem one_loop_dynamic_exponent_eq_two_sub_eps_div_twelve (ep zz : ℝ) (hep : 0 < ep)
    (ezz : zz = 2 + ep * deriv (fun gg ↦ 1 - gg / (4 * ep)) 0 * ep / 3) :
    zz = 2 - ep / 12 := by
  subst ezz
  have hder : HasDerivAt (fun gg ↦ 1 - gg / (4 * ep)) _ 0 :=
    ((hasDerivAt_id' _).div_const (4 * ep)).const_sub 1
  rw [hder.deriv]
  field_simp
  ring

end DirectedPercolationInReggeonFieldTheory
